import Mathlib

/-!
# Margins and misread counts in a four-level memory cell

A memory array stores two bits per cell in four Gaussian threshold-voltage levels, with a quarter of the cells in each. Voltages are counted from the mean of the lowest, erased level. The other level means are p1, p2 and w, and the read levels between neighbouring levels are ra, rb and rc, from the lowest up. The standard deviations (widths) after cycling are s0, s1, s2 and s3, from the erased level up. A margin is the distance from a level's mean to a neighbouring read level, divided by that level's width.

Cycling has doubled the three programmed widths and left s0 unchanged. Before and after cycling, with w fixed, the levels are placed so that the smallest margin is as large as possible, which makes all six margins equal. Their common value after cycling is z, also written zs. The probability of lying beyond a read level at this margin is q. Cells are independent.
-/

open Real

namespace MarginsAndMisreadCountsInA

/-- The six margins, each multiplied by the width of its level, add up to the separation w of the outer means. The inner means and the read levels cancel. -/
theorem sum_width_mul_margin_eq_outer_mean_separation (s0 s1 s2 s3 w ra rb rc p1 p2 : ℝ) (hs0 : 0 < s0) (hs1 : 0 < s1) (hs2 : 0 < s2)
    (hs3 : 0 < s3) (hw : 0 < w) (hra : 0 < ra) (hrb : 0 < rb) (hrc : 0 < rc) (hp1 : 0 < p1)
    (hp2 : 0 < p2) :
    s0 * (ra / s0) + s1 * ((p1 - ra) / s1) + s1 * ((rb - p1) / s1) + s2 * ((p2 - rb) / s2) + s2 * ((rc - p2) / s2) + s3 * ((w - rc) / s3) = w := by
  field_simp
  ring

/-- The binomial variance of the misread count, divided by the number of cells in the array, is (3q/2)(1 − 5q/3). It is summed over two outer levels with misread probability q and two inner levels with misread probability 2q. -/
theorem misread_count_variance_per_cell (q : ℝ) (hq : 0 < q) :
    (2 * q * (1 - q) + 2 * 2 * q * (1 - 2 * q)) / 4 = 3 * q / 2 * (1 - 5 * q / 3) := by
  ring

/-- The common margin before cycling, written as w divided by the weighted sum of widths with the programmed widths halved, equals 2·zs/(1 + zs·s0/w). -/
theorem margin_before_cycling_from_margin_after (s0 s1 s2 s3 w zs : ℝ) (hs0 : 0 < s0) (hs1 : 0 < s1) (hs2 : 0 < s2) (hs3 : 0 < s3)
    (hw : 0 < w) (ezs : zs = w / (s0 + 2 * s1 + 2 * s2 + s3)) :
    w / (s0 + (2 * s1 + 2 * s2 + s3) / 2) = 2 * zs / (1 + zs * s0 / w) := by
  subst ezs
  field_simp
  ring

/-- The derivative of the margin before cycling, 2z/(1 + ra/w), with respect to the lowest read level ra at fixed z and w is minus that margin divided by w + ra. -/
theorem deriv_margin_before_cycling_wrt_lowest_read_level (w z ra : ℝ) (hw : 0 < w) (hz : 0 < z) (hra : 0 < ra) :
    deriv (fun ra ↦ 2 * z / (1 + ra / w)) ra = (-2) * z / (1 + ra / w) / (w + ra) := by
  have hder : HasDerivAt (fun ra ↦ 2 * z / (1 + ra / w)) _ ra :=
    (hasDerivAt_const _ (2 * z)).fun_div (((hasDerivAt_id' _).div_const w).const_add 1) (by positivity)
  rw [hder.deriv]
  field_simp
  ring

end MarginsAndMisreadCountsInA
